import Mathlib

/-!
# Displacement of a chucked wafer after film removal from its rim

A circular wafer of radius a and thickness d carries a thin film under uniform tension. A chuck holds the wafer flat without in-plane force. The film is then removed between radius b and the wafer edge. The wafer is a homogeneous, isotropic, linear elastic thin plate with Young's modulus Y and Poisson's ratio p, and the stiffness of the film is neglected. P is the film stress times the film thickness, a force per length. Ls = P·(1 − b²/a²) is the drop in the film force per length averaged over the whole wafer area. From radius b outwards, the removal changes the radial displacement at radius r, counted positive outwards, by (1 − p)·r/(2·Y·d) · [(1 + p)·P·(1 − b²/r²) + (1 − p)·P·(1 − b²/a²)]. The theorems take this expression as given.
-/

open Real

namespace DisplacementOfAChuckedWaferAfter

/-- At the wafer edge, the given displacement change raises the elastic radial force per length in the plate by P. This equals the force per length of the removed film. -/
theorem plate_force_change_at_wafer_edge_eq_removed_film_force (a b Y d p P : ℝ) (ha : 0 < a) (hb : 0 < b) (hY : 0 < Y) (hd : 0 < d) (hp : 0 < p)
    (hP : 0 < P) (hne : 1 - p ^ 2 ≠ 0) :
    Y * d / (1 - p ^ 2) * (deriv (fun r ↦ (1 - p) * r / (2 * Y * d) * ((1 + p) * P * (1 - b ^ 2 / r ^ 2) + (1 - p) * (P * (1 - b ^ 2 / a ^ 2)))) a + p * ((1 - p) * a / (2 * Y * d) * ((1 + p) * P * (1 - b ^ 2 / a ^ 2) + (1 - p) * (P * (1 - b ^ 2 / a ^ 2)))) / a) = P := by
  have hder : HasDerivAt (fun r ↦ (1 - p) * r / (2 * Y * d) * ((1 + p) * P * (1 - b ^ 2 / r ^ 2) + (1 - p) * (P * (1 - b ^ 2 / a ^ 2)))) _ a :=
    (((hasDerivAt_id' _).const_mul (1 - p)).div_const (2 * Y * d)).fun_mul (((((hasDerivAt_const _ (b ^ 2)).fun_div ((hasDerivAt_id' _).fun_pow 2) (by positivity)).const_sub 1).const_mul ((1 + p) * P)).add_const ((1 - p) * (P * (1 - b ^ 2 / a ^ 2))))
  rw [hder.deriv]
  field_simp
  ring

/-- At the new film edge, r = b, the given displacement change equals (1 − p)²·b/(2·Y·d) times the drop in the area-averaged film force per length. -/
theorem displacement_change_at_new_film_edge (a b Y d p P : ℝ) (ha : 0 < a) (hb : 0 < b) (hY : 0 < Y) (hd : 0 < d) (hp : 0 < p)
    (hP : 0 < P) :
    (1 - p) * b / (2 * Y * d) * ((1 + p) * P * (1 - b ^ 2 / b ^ 2) + (1 - p) * (P * (1 - b ^ 2 / a ^ 2))) = (1 - p) ^ 2 * b * (P * (1 - b ^ 2 / a ^ 2)) / (2 * Y * d) := by
  field_simp
  ring

/-- At the wafer edge, r = a, the given displacement change equals (1 − p)·Ls·a/(Y·d). -/
theorem displacement_change_at_wafer_edge (a b Y d p P Ls : ℝ) (ha : 0 < a) (hb : 0 < b) (hY : 0 < Y) (hd : 0 < d) (hp : 0 < p)
    (hP : 0 < P) (eLs : Ls = P * (1 - b ^ 2 / a ^ 2)) :
    (1 - p) * a / (2 * Y * d) * ((1 + p) * P * (1 - b ^ 2 / a ^ 2) + (1 - p) * (P * (1 - b ^ 2 / a ^ 2))) = (1 - p) * Ls * a / (Y * d) := by
  subst eLs
  ring

end DisplacementOfAChuckedWaferAfter
